import Mathlib

/-!
# Spin and charge response of the large-N Anderson singlet

An f level with N = 2j+1 degenerate channels hybridises with a conduction band at zero temperature. Strong repulsion allows at most one f electron. The ground state is a singlet, sought among combinations of the filled Fermi sea and states with one electron moved from the sea into the f level.

x is the energy ε_f − E > 0 at zero field, with ε_f the f-level energy and E the ground-state energy. v is the hybridisation scale NΔ/π > 0, where Δ = πρV², ρ is the constant density of band states per channel and V the hybridisation amplitude. For x much smaller than the depth of the filled band, the total f occupation is n_f = v/(v + x). When ε_f is varied, x changes at the rate dx/dε_f = 1 − n_f.
-/

open Real

namespace SpinAndChargeResponseOfThe

/-- The expression n_f²/(v(1 − n_f)) equals n_f/x. These are two forms of the zero-field magnetic susceptibility without its common factor (gμ_B)²j(j+1)/3, where g is the Landé factor and μ_B the Bohr magneton. -/
theorem spin_susceptibility_from_occupation_eq_from_singlet_energy (x v : ℝ) (hx : 0 < x) (hv : 0 < v) (hne : v * (1 - v / (v + x)) ≠ 0) :
    (v / (v + x)) ^ 2 / (v * (1 - v / (v + x))) = v / (v + x) / x := by
  grind

/-- The charge susceptibility −dn_f/dε_f, written as −dn_f/dx times the rate 1 − n_f, equals n_f²(1 − n_f)/v. -/
theorem charge_susceptibility_eq_occupation_form (x v : ℝ) (hx : 0 < x) (hv : 0 < v) :
    (-deriv (fun x ↦ v / (v + x)) x) * (1 - v / (v + x)) = (v / (v + x)) ^ 2 * (1 - v / (v + x)) / v := by
  have hder : HasDerivAt (fun x ↦ v / (v + x)) _ x :=
    (hasDerivAt_const _ v).fun_div ((hasDerivAt_id' _).const_add v) (by positivity)
  rw [hder.deriv]
  field_simp
  ring

end SpinAndChargeResponseOfThe
